import Mathlib

/-!
# Electrocapillary relations for mercury in KI + KF solutions

An ideally polarized mercury electrode at constant temperature and pressure touches aqueous KI and KF of fixed total concentration; x is the KI fraction. sg is the metal's charge per area, ff the Faraday constant, GI and GF the surface excesses of I⁻ and F⁻ in moles per area. dE is the change of potential against a K⁺-reversible electrode; dK, dI and dF are the changes of the ions' electrochemical potentials.

A model sets the surface tension, up to a constant, to −cc·pot²/2 − kk·lx·(1 + bb·pot). Here pot is the potential relative to zero charge at a reference composition, lx the logarithm of x over its reference value, cc the capacitance per area, kk RT times the inner-layer iodide at pot = 0, and bb that amount's relative increase per unit potential. sq is the metal's charge per area in this model, pots the corresponding potential.
-/

open Real

namespace ElectrocapillaryRelationsForMercuryInKi

/-- With the K⁺ excess fixed by neutrality and the electron term written through dE and dK, the electron and ion terms of the Gibbs adsorption equation add up to sg·dE plus one term for each neutral salt, KI and KF. -/
theorem electron_and_ion_terms_eq_charge_and_salt_terms (sg ff GI GF dE dK dI dF : ℝ) (hsg : 0 < sg) (hff : 0 < ff) (hGI : 0 < GI) (hGF : 0 < GF)
    (hdE : 0 < dE) (hdK : 0 < dK) (hdI : 0 < dI) (hdF : 0 < dF) :
    (-(sg / ff)) * ((-ff) * dE - dK) + (GI + GF - sg / ff) * dK + GI * dI + GF * dF = sg * dE + GI * (dK + dI) + GF * (dK + dF) := by
  field_simp
  ring

/-- In the model, the negative derivative of the surface tension with respect to potential at fixed composition, taken at pots = (sq − kk·bb·lx)/cc, equals the charge density sq. -/
theorem neg_surface_tension_slope_eq_charge (cc kk bb lx sq pots : ℝ) (hcc : 0 < cc) (hkk : 0 < kk) (hbb : 0 < bb) (hlx : 0 < lx)
    (hsq : 0 < sq) (epots : pots = (sq - kk * bb * lx) / cc) :
    -deriv (fun pot ↦ (-cc) * pot ^ 2 / 2 - kk * lx * (1 + bb * pot)) pots = sq := by
  subst epots
  have hder : HasDerivAt (fun pot ↦ (-cc) * pot ^ 2 / 2 - kk * lx * (1 + bb * pot)) _ ((sq - kk * bb * lx) / cc) :=
    ((((hasDerivAt_id' _).fun_pow 2).const_mul (-cc)).div_const 2).fun_sub ((((hasDerivAt_id' _).const_mul bb).const_add 1).const_mul (kk * lx))
  rw [hder.deriv]
  grind

/-- In the model, let the potential follow the charge density at fixed composition. The derivative of surface tension plus charge density times potential, with respect to charge density, is then the potential pots. -/
theorem deriv_tension_plus_charge_mul_potential_eq_potential (cc kk bb lx sq pots : ℝ) (hcc : 0 < cc) (hkk : 0 < kk) (hbb : 0 < bb) (hlx : 0 < lx)
    (hsq : 0 < sq) (epots : pots = (sq - kk * bb * lx) / cc) :
    deriv (fun sq ↦ (-cc) * ((sq - kk * bb * lx) / cc) ^ 2 / 2 - kk * lx * (1 + bb * ((sq - kk * bb * lx) / cc)) + sq * ((sq - kk * bb * lx) / cc)) sq = pots := by
  subst epots
  have hder : HasDerivAt (fun sq ↦ (-cc) * ((sq - kk * bb * lx) / cc) ^ 2 / 2 - kk * lx * (1 + bb * ((sq - kk * bb * lx) / cc)) + sq * ((sq - kk * bb * lx) / cc)) _ sq :=
    (((((((hasDerivAt_id' _).sub_const (kk * bb * lx)).div_const cc).fun_pow 2).const_mul (-cc)).div_const 2).fun_sub ((((((hasDerivAt_id' _).sub_const (kk * bb * lx)).div_const cc).const_mul bb).const_add 1).const_mul (kk * lx))).fun_add ((hasDerivAt_id' _).fun_mul (((hasDerivAt_id' _).sub_const (kk * bb * lx)).div_const cc))
  rw [hder.deriv]
  grind

end ElectrocapillaryRelationsForMercuryInKi
